import Mathlib

/-!
# Coarsening of Tin Clusters on Silicon

Hemispherical tin clusters of diameter d sit on Si(111) at constant temperature; Om is the volume per tin atom.

In exchange by substrate diffusion, adatoms with diffusion coefficient Da form a steady concentration profile around a cluster. At distance r from its centre the profile is cd + (ca − cd)·log(2r/d)/log lam, where cd is the concentration at the cluster edge and ca the one at the outer radius lam·d/2.

In exchange through the vapour, d changes at the rate A(1/d_c − 1/d), where d_c is the critical diameter and A a constant. Here y = d/d_c, and w2 is the time derivative of y divided by A/d_c², with the Lifshitz–Slyozov–Wagner value 1/4 as the coefficient of −y.

In migration, whole clusters move by independent hops of their surface atoms; rho is the number of mobile atoms per free cluster area and Ds their surface diffusion coefficient.
-/

open Real

namespace CoarseningOfTinClustersOnSilicon

/-- At the outer radius lam·d/2, the adatom concentration profile takes the value ca. -/
theorem adatom_profile_at_outer_radius (d lam ca cd : ℝ) (hd : 0 < d) (hlam : 0 < lam) (hca : 0 < ca) (hcd : 0 < cd)
    (hne : log lam ≠ 0) :
    cd + (ca - cd) * log (2 * (lam * d / 2) / d) / log lam = ca := by
  field_simp
  ring

/-- The tin volume flowing in per time through a circle of radius r, divided by the derivative of the cluster volume with respect to d, equals 8·Om·Da·(ca − cd)/(d²·log lam). This quotient is the growth rate of the cluster diameter. -/
theorem diameter_growth_rate_by_substrate_diffusion (d Om r lam ca cd Da : ℝ) (hd : 0 < d) (hOm : 0 < Om) (hr : 0 < r) (hlam : 0 < lam)
    (hca : 0 < ca) (hcd : 0 < cd) (hDa : 0 < Da) (hne : deriv (fun d ↦ π * d ^ 3 / 12) d ≠ 0)
    (hne1 : log lam ≠ 0) (hne2 : d ^ 2 * log lam ≠ 0) :
    Om * 2 * π * r * Da * deriv (fun r ↦ cd + (ca - cd) * log (2 * r / d) / log lam) r / deriv (fun d ↦ π * d ^ 3 / 12) d = 8 * Om * Da * (ca - cd) / (d ^ 2 * log lam) := by
  have hder1 : HasDerivAt (fun r ↦ cd + (ca - cd) * log (2 * r / d) / log lam) _ r :=
    ((((((hasDerivAt_id' _).const_mul 2).div_const d).log (by positivity)).const_mul (ca - cd)).div_const (log lam)).const_add cd
  have hder2 : HasDerivAt (fun d ↦ π * d ^ 3 / 12) _ d :=
    (((hasDerivAt_id' _).fun_pow 3).const_mul π).div_const 12
  rw [hder1.deriv, hder2.deriv]
  field_simp
  ring

/-- For exchange through the vapour, the scaled rate w2 = 1 − 1/y − y/4 equals −(2 − y)²/(4y). -/
theorem vapour_scaled_rate_as_negative_square (y w2 : ℝ) (hy : 0 < y) (ew2 : w2 = 1 - 1 / y - y / 4) :
    w2 = (-(2 - y) ^ 2) / (4 * y) := by
  subst ew2
  field_simp
  ring

/-- The diffusion coefficient of a whole cluster, given by 2/3 of its number of mobile surface atoms times Ds times the squared ratio of atomic to cluster volume, equals 48·rho·Om²·Ds/(π·d⁴). -/
theorem cluster_diffusion_coefficient_inverse_fourth_power (d Om rho Ds : ℝ) (hd : 0 < d) (hOm : 0 < Om) (hrho : 0 < rho) (hDs : 0 < Ds) :
    2 / 3 * rho * (π * d ^ 2 / 2) * Ds * (Om / (π * d ^ 3 / 12)) ^ 2 = 48 * rho * Om ^ 2 * Ds / (π * d ^ 4) := by
  field_simp
  ring

end CoarseningOfTinClustersOnSilicon
